import Mathlib

/-!
# Electron emission from interface traps in 4H-SiC: decay and temperature scaling

Interface traps in oxidised 4H-SiC are filled with electrons, which they then emit in depletion. Each trap holds one electron, and recapture is left out.

In the first theorem, x is the time since filling, a is the emission rate of a trap at fixed temperature, and exp(−a·x) is the trap's occupation.

In the second theorem, x is the absolute temperature. The prefactor of the emission rate is the product of the capture cross section, the electron velocity and the effective density of states of the conduction band. The cross section is taken as independent of temperature, the velocity as proportional to √x and the density of states as proportional to (√x)³.
-/

open Real

namespace ElectronEmissionFromInterfaceTrapsIn

/-- The time derivative of the trap occupation exp(−a·x) is −a times the occupation itself. -/
theorem deriv_occupation_eq_neg_rate_mul_occupation (x a : ℝ) (hx : 0 < x) (ha : 0 < a) :
    deriv (fun x ↦ exp ((-a) * x)) x = (-a) * exp ((-a) * x) := by
  have hder : HasDerivAt (fun x ↦ exp ((-a) * x)) _ x :=
    ((hasDerivAt_id' _).const_mul (-a)).exp
  rw [hder.deriv]
  ring

/-- The temperature factor √x of the electron velocity times the factor (√x)³ of the effective density of states equals the square of the temperature. -/
theorem velocity_factor_mul_density_of_states_factor_eq_temperature_sq (x : ℝ) (hx : 0 < x) :
    √x * (√x) ^ 3 = x ^ 2 := by
  grind

end ElectronEmissionFromInterfaceTrapsIn
